import Mathlib

/-!
# Ion transport at the front of a metal deposit growing in a binary electrolyte

A metal deposit grows from a plane cathode into a dilute, neutral electrolyte of singly charged ions obeying the Nernst–Planck and Einstein relations. Fluxes count positive toward the anode; fields and the current density J count positive toward the cathode.

The anion and cation mobilities are ma and mc, and vt = k_BT/e. Write f_a = ma/(ma+mc), f_c = mc/(ma+mc), and D = 2·f_c·ma·vt for the salt diffusivity (also Ds). The local salt density is nn, its gradient toward the anode gr, its bulk value ns. Ef is the local field in the two flux decompositions, elsewhere the bulk field. The front has speed vs, x is the distance ahead of it, and u·ns is the residual salt density behind it.

In an anion-free space-charge zone at the front, cations only drift; es is the permittivity, Jf the current density, and y the distance from the zone's outer edge toward the deposit.
-/

open Real

namespace IonTransportAtTheFrontOf

/-- The Nernst–Planck anion flux equals −D·gr + f_a·J/e, where J/e = (ma+mc)·nn·Ef + (mc−ma)·vt·gr is the current density divided by the elementary charge. -/
theorem anion_flux_eq_salt_diffusion_add_current_share (ma mc vt nn gr Ef : ℝ) (hma : 0 < ma) (hmc : 0 < mc) (hvt : 0 < vt) (hnn : 0 < nn)
    (hgr : 0 < gr) (hEf : 0 < Ef) :
    (-ma) * vt * gr + ma * nn * Ef = (-(2 * ma * mc * vt / (ma + mc))) * gr + ma / (ma + mc) * ((ma + mc) * nn * Ef + (mc - ma) * vt * gr) := by
  field_simp
  ring

/-- The Nernst–Planck cation flux equals −D·gr − f_c·J/e, where J/e = (ma+mc)·nn·Ef + (mc−ma)·vt·gr. -/
theorem cation_flux_eq_salt_diffusion_sub_current_share (ma mc vt nn gr Ef : ℝ) (hma : 0 < ma) (hmc : 0 < mc) (hvt : 0 < vt) (hnn : 0 < nn)
    (hgr : 0 < gr) (hEf : 0 < Ef) :
    (-mc) * vt * gr - mc * nn * Ef = (-(2 * ma * mc * vt / (ma + mc))) * gr - mc / (ma + mc) * ((ma + mc) * nn * Ef + (mc - ma) * vt * gr) := by
  field_simp
  ring

/-- The ion diffusivities ma·vt and mc·vt, each weighted by the transference number of the other ion, add up to the salt diffusivity 2·f_c·ma·vt. -/
theorem salt_diffusivity_eq_weighted_ion_diffusivities (ma mc vt : ℝ) (hma : 0 < ma) (hmc : 0 < mc) (hvt : 0 < vt) :
    mc / (ma + mc) * ma * vt + ma / (ma + mc) * mc * vt = 2 * mc / (ma + mc) * ma * vt := by
  ring

/-- For a front moving at v = ma·Ef/(1−u), with u ≠ 1, the bulk anion flux relative to the front, ns·(ma·Ef − v), equals the relative flux −u·ns·v of the anions at rest behind it. -/
theorem front_speed_balances_anion_fluxes (ma ns Ef u : ℝ) (hma : 0 < ma) (hns : 0 < ns) (hEf : 0 < Ef) (hu : 0 < u)
    (hne : 1 - u ≠ 0) :
    ns * (ma * Ef - ma * Ef / (1 - u)) = (-u) * ns * ma * Ef / (1 - u) := by
  field_simp
  ring

/-- Ahead of the front, the salt profile n(x) = ns·(1 − exp(−vs·x/Ds)) satisfies Ds·dn/dx = vs·(ns − n). -/
theorem depletion_profile_solves_steady_front_equation (ns x Ds vs : ℝ) (hns : 0 < ns) (hx : 0 < x) (hDs : 0 < Ds) (hvs : 0 < vs) :
    Ds * deriv (fun x ↦ ns * (1 - exp ((-vs) * x / Ds))) x = vs * (ns - ns * (1 - exp ((-vs) * x / Ds))) := by
  have hder : HasDerivAt (fun x ↦ ns * (1 - exp ((-vs) * x / Ds))) _ x :=
    ((((hasDerivAt_id' _).const_mul (-vs)).div_const Ds).exp.const_sub 1).const_mul ns
  rw [hder.deriv]
  field_simp
  ring

/-- Take the profile n(x) = ns·(1 − exp(−v·x/D)) with v = ma·Ef, and the local field E given by n·E = n·Ef + vt·dn/dx. At every x > 0, the drift and diffusion parts of J/e then add up to the bulk value ns·(ma+mc)·Ef. -/
theorem depletion_layer_current_eq_bulk_current (ma mc vt ns Ef x : ℝ) (hma : 0 < ma) (hmc : 0 < mc) (hvt : 0 < vt) (hns : 0 < ns)
    (hEf : 0 < Ef) (hx : 0 < x) :
    (ma + mc) * (ns * (1 - exp ((-Ef) * (ma + mc) * x / (2 * mc * vt))) * Ef + vt * deriv (fun x ↦ ns * (1 - exp ((-Ef) * (ma + mc) * x / (2 * mc * vt)))) x) + (mc - ma) * vt * deriv (fun x ↦ ns * (1 - exp ((-Ef) * (ma + mc) * x / (2 * mc * vt)))) x = ns * (ma + mc) * Ef := by
  have hder : HasDerivAt (fun x ↦ ns * (1 - exp ((-Ef) * (ma + mc) * x / (2 * mc * vt)))) _ x :=
    ((((hasDerivAt_id' _).const_mul ((-Ef) * (ma + mc))).div_const (2 * mc * vt)).exp.const_sub 1).const_mul ns
  rw [hder.deriv]
  field_simp
  ring

/-- For y > 0, the field E(y) = √(2·Jf·y/(es·mc)) satisfies es·dE/dy = Jf/(mc·E). This is Gauss's law with the charge density of cations that carry the current density Jf by drift alone. -/
theorem sqrt_field_satisfies_gauss_law_in_space_charge_zone (mc Jf y es : ℝ) (hmc : 0 < mc) (hJf : 0 < Jf) (hy : 0 < y) (hes : 0 < es) :
    es * deriv (fun y ↦ √(2 * Jf * y / (es * mc))) y = Jf / (mc * √(2 * Jf * y / (es * mc))) := by
  have hder : HasDerivAt (fun y ↦ √(2 * Jf * y / (es * mc))) _ y :=
    (((hasDerivAt_id' _).const_mul (2 * Jf)).div_const (es * mc)).sqrt (by positivity)
  rw [hder.deriv]
  field_simp

end IonTransportAtTheFrontOf
